import Mathlib

/-!
# Oxygen transport to a copper seed corroding in aerated acid

A copper film corrodes in acid as dissolved oxygen (bulk concentration cb, diffusion coefficient Ds) crosses a diffusion layer of thickness d; x is the distance from the metal. The oxygen is reduced with first-order rate constant kk at surface concentration cs. Fluxes count positive toward the metal.

In a random-walk description, molecules hop independently between planes n = 0, …, M, at rate Gm to each neighbour, until captured by the metal (plane 0) or returned to the bath (plane M). For M = 4, u1, u2, u3 are the mean amounts per area on planes 1, 2, 3, and src is the fixed amount on the bath plane.

A purge of duration th drives the bath concentration from cb, by first-order exchange with time constant ta, toward cg, the concentration in equilibrium with the purge gas. All variables are real.
-/

open Real

namespace OxygenTransportToACopperSeed

/-- For the linear concentration profile cs + (cb − cs)·x/d, the diffusive oxygen flux toward the metal, Ds times the derivative with respect to x, is Ds·(cb − cs)/d. -/
theorem flux_of_linear_oxygen_profile (x d Ds cb cs : ℝ) (hx : 0 < x) (hd : 0 < d) (hDs : 0 < Ds) (hcb : 0 < cb) (hcs : 0 < cs) :
    Ds * deriv (fun x ↦ cs + (cb - cs) * x / d) x = Ds * (cb - cs) / d := by
  have hder : HasDerivAt (fun x ↦ cs + (cb - cs) * x / d) _ x :=
    (((hasDerivAt_id' _).const_mul (cb - cs)).div_const d).const_add cs
  rw [hder.deriv]
  ring

/-- At the surface concentration cb/(1 + K), with K = kk·d/Ds, the diffusive supply of oxygen equals its first-order rate of reduction. -/
theorem surface_concentration_balances_supply_and_reduction (d Ds cb kk : ℝ) (hd : 0 < d) (hDs : 0 < Ds) (hcb : 0 < cb) (hkk : 0 < kk) :
    Ds * (cb - cb / (1 + kk * d / Ds)) / d = kk * cb / (1 + kk * d / Ds) := by
  field_simp
  ring

/-- With K = kk·d/Ds, the reduction rate kk·cb/(1 + K) equals the transport-limited flux Ds·cb/d times K/(1 + K). -/
theorem reduction_rate_as_fraction_of_limiting_flux (d Ds cb kk : ℝ) (hd : 0 < d) (hDs : 0 < Ds) (hcb : 0 < cb) (hkk : 0 < kk) :
    kk * cb / (1 + kk * d / Ds) = Ds * cb / d * (kk * d / Ds) / (1 + kk * d / Ds) := by
  field_simp

/-- The expression 1 − n/M for the probability of capture by the metal satisfies the recurrence of the symmetric walk: its value at n is the mean of its values at n − 1 and n + 1. -/
theorem capture_probability_is_mean_of_neighbours (n M : ℝ) (hn : 0 < n) (hM : 0 < M) :
    (1 - (n - 1) / M + (1 - (n + 1) / M)) / 2 = 1 - n / M := by
  ring

/-- For M = 4, with rates in units of Gm, the net hopping gains of the three inner planes, weighted by their capture probabilities 3/4, 1/2 and 1/4, and the capture rate u1 add up to src/4. This is the rate at which molecules destined for the metal enter from the bath. -/
theorem marked_oxygen_balance_for_four_step_layer (u1 u2 u3 src : ℝ) (hu1 : 0 < u1) (hu2 : 0 < u2) (hu3 : 0 < u3) (hsrc : 0 < src) :
    3 / 4 * (u2 - 2 * u1) + 1 / 2 * (u1 - 2 * u2 + u3) + 1 / 4 * (u2 - 2 * u3 + src) + u1 = src / 4 := by
  ring

/-- The expression G(n) = n(M − n)(2M − n)/(6·Gm·M) satisfies G(n) = (1 − n/M)/(2·Gm) + (G(n − 1) + G(n + 1))/2. This is the recurrence for the mean duration of a walk from plane n, with walks that end in the bath counted as zero. -/
theorem cubic_satisfies_walk_duration_recurrence (Gm n M : ℝ) (hGm : 0 < Gm) (hn : 0 < n) (hM : 0 < M) :
    (1 - n / M) / (2 * Gm) + ((n - 1) * (M - n + 1) * (2 * M - n + 1) + (n + 1) * (M - n - 1) * (2 * M - n - 1)) / (12 * Gm * M) = n * (M - n) * (2 * M - n) / (6 * Gm * M) := by
  field_simp
  ring

/-- The capture probability 1 − n/M times n(2M − n)/(6·Gm), the expression for the mean duration of a walk that ends on the metal, equals n(M − n)(2M − n)/(6·Gm·M). -/
theorem walk_duration_factors_through_capture_probability (Gm n M : ℝ) (hGm : 0 < Gm) (hn : 0 < n) (hM : 0 < M) :
    (1 - n / M) * n * (2 * M - n) / (6 * Gm) = n * (M - n) * (2 * M - n) / (6 * Gm * M) := by
  field_simp

/-- The bath concentration c = cg + (cb − cg)·exp(−th/ta) satisfies the first-order exchange equation: its derivative with respect to the purge time th is −(c − cg)/ta. -/
theorem exponential_decay_solves_purge_equation (cb th ta cg : ℝ) (hcb : 0 < cb) (hth : 0 < th) (hta : 0 < ta) (hcg : 0 < cg) :
    deriv (fun th ↦ cg + (cb - cg) * exp ((-th) / ta)) th = (-(cg + (cb - cg) * exp ((-th) / ta) - cg)) / ta := by
  have hder : HasDerivAt (fun th ↦ cg + (cb - cg) * exp ((-th) / ta)) _ th :=
    (((hasDerivAt_id' _).fun_neg.div_const ta).exp.const_mul (cb - cg)).const_add cg
  rw [hder.deriv]
  ring

end OxygenTransportToACopperSeed
